import Mathlib

/-!
# Transport of tungsten as WBr₆ between two plates at different temperatures

Tungsten crosses a gap of width L between two plates by W(s) + 3 Br₂ ⇌ WBr₆(g). Premises: ideal gases, dilute vapour, equilibrium at the plates, uniform total pressure, no thermal diffusion, first order in the temperature difference.

T is the temperature, u an inverse temperature, g = dT/dx the gradient, Rg the gas constant. H0 and S0 are the standard reaction enthalpy and entropy: constants, or values at T0 when a constant reaction heat capacity C0 gives the enthalpy Hs at T. In units of the standard pressure, pX is the uniform Br₂ pressure, and pe and p both denote the equilibrium WBr₆ pressure at T. Dd is the WBr₆ diffusion coefficient, L11 = Dd·p/(Rg²·T·L) the isothermal Onsager coefficient. Hd is the Br₂ dissociation enthalpy; a is the atomic bromine pressure up to a constant factor. Parameters are taken positive, including H0 (endothermic case).
-/

open Real

namespace TransportOfTungstenAsWbrBetween

/-- For the standard reaction Gibbs energy ΔG° = H0 + C0(T − T0) − T(S0 + C0 ln(T/T0)), the derivative of ΔG°/T with respect to T is −Hs/T². -/
theorem gibbs_helmholtz_for_constant_heat_capacity (T H0 S0 C0 T0 Hs : ℝ) (hT : 0 < T) (hH0 : 0 < H0) (hS0 : 0 < S0) (hC0 : 0 < C0)
    (hT0 : 0 < T0) (eHs : Hs = H0 + C0 * (T - T0)) :
    deriv (fun T ↦ (H0 + C0 * (T - T0) - T * (S0 + C0 * log (T / T0))) / T) T = (-Hs) / T ^ 2 := by
  subst eHs
  have hder : HasDerivAt (fun T ↦ (H0 + C0 * (T - T0) - T * (S0 + C0 * log (T / T0))) / T) _ T :=
    (((((hasDerivAt_id' _).sub_const T0).const_mul C0).const_add H0).fun_sub ((hasDerivAt_id' _).fun_mul (((((hasDerivAt_id' _).div_const T0).log (by positivity)).const_mul C0).const_add S0))).fun_div (hasDerivAt_id' _) (by positivity)
  rw [hder.deriv]
  field_simp
  ring

/-- With a constant reaction heat capacity, the logarithm of the equilibrium constant, −ΔG°/(Rg·T), has the temperature derivative Hs/(Rg·T²). -/
theorem van_t_hoff_for_constant_heat_capacity (T Rg H0 S0 C0 T0 Hs : ℝ) (hT : 0 < T) (hRg : 0 < Rg) (hH0 : 0 < H0) (hS0 : 0 < S0)
    (hC0 : 0 < C0) (hT0 : 0 < T0) (eHs : Hs = H0 + C0 * (T - T0)) :
    deriv (fun T ↦ (-(H0 + C0 * (T - T0) - T * (S0 + C0 * log (T / T0)))) / (Rg * T)) T = Hs / (Rg * T ^ 2) := by
  subst eHs
  have hder : HasDerivAt (fun T ↦ (-(H0 + C0 * (T - T0) - T * (S0 + C0 * log (T / T0)))) / (Rg * T)) _ T :=
    (((((hasDerivAt_id' _).sub_const T0).const_mul C0).const_add H0).fun_sub ((hasDerivAt_id' _).fun_mul (((((hasDerivAt_id' _).div_const T0).log (by positivity)).const_mul C0).const_add S0))).fun_neg.fun_div ((hasDerivAt_id' _).const_mul Rg) (by positivity)
  rw [hder.deriv]
  field_simp
  ring

/-- For the equilibrium pressure pe = pX³·exp(S0/Rg − H0/(Rg·T)) with constant H0, S0 and pX, the diffusive flux −[Dd/(Rg·T)]·(dpe/dT)·g equals −Dd·pe·H0·g/(Rg²·T³). -/
theorem diffusive_flux_from_equilibrium_pressure_gradient (T Rg H0 S0 Dd pX g pe : ℝ) (hT : 0 < T) (hRg : 0 < Rg) (hH0 : 0 < H0) (hS0 : 0 < S0)
    (hDd : 0 < Dd) (hpX : 0 < pX) (hg : 0 < g)
    (epe : pe = pX ^ 3 * exp (S0 / Rg - H0 / (Rg * T))) :
    (-Dd) / (Rg * T) * deriv (fun T ↦ pX ^ 3 * exp (S0 / Rg - H0 / (Rg * T))) T * g = (-Dd) * pe * H0 * g / (Rg ^ 2 * T ^ 3) := by
  subst epe
  have hder : HasDerivAt (fun T ↦ pX ^ 3 * exp (S0 / Rg - H0 / (Rg * T))) _ T :=
    (((hasDerivAt_const _ H0).fun_div ((hasDerivAt_id' _).const_mul Rg) (by positivity)).const_sub (S0 / Rg)).exp.const_mul (pX ^ 3)
  rw [hder.deriv]
  field_simp
  ring

/-- The cross coefficient L11·H0 times the first-order difference of inverse temperature across the gap, (d(1/T)/dT)·g·L, equals −Dd·p·H0·g/(Rg²·T³), the same expression as the diffusive flux. -/
theorem onsager_flux_eq_diffusive_flux (T Rg H0 Dd p L g L11 : ℝ) (hT : 0 < T) (hRg : 0 < Rg) (hH0 : 0 < H0) (hDd : 0 < Dd)
    (hp : 0 < p) (hL : 0 < L) (hg : 0 < g) (eL11 : L11 = Dd * p / (Rg ^ 2 * T * L)) :
    L11 * H0 * deriv (fun T ↦ 1 / T) T * g * L = (-Dd) * p * H0 * g / (Rg ^ 2 * T ^ 3) := by
  subst eL11
  have hder : HasDerivAt (fun T ↦ 1 / T) _ T :=
    (hasDerivAt_const _ 1).fun_div (hasDerivAt_id' _) (by positivity)
  rw [hder.deriv]
  field_simp
  ring

/-- If the atomic bromine pressure is held fixed instead of the Br₂ pressure, so that the latter varies as a²·exp(Hd/(Rg·T)), the logarithm of the equilibrium WBr₆ pressure has the temperature derivative (H0 − 3·Hd)/(Rg·T²). -/
theorem uniform_atomic_bromine_shifts_enthalpy_by_three_dissociation_enthalpies (T Rg H0 Hd a : ℝ) (hT : 0 < T) (hRg : 0 < Rg) (hH0 : 0 < H0) (hHd : 0 < Hd) (ha : 0 < a) :
    deriv (fun T ↦ log (exp ((-H0) / (Rg * T)) * (a ^ 2 * exp (Hd / (Rg * T))) ^ 3)) T = (H0 - 3 * Hd) / (Rg * T ^ 2) := by
  have hder : HasDerivAt (fun T ↦ log (exp ((-H0) / (Rg * T)) * (a ^ 2 * exp (Hd / (Rg * T))) ^ 3)) _ T :=
    (((hasDerivAt_const _ (-H0)).fun_div ((hasDerivAt_id' _).const_mul Rg) (by positivity)).exp.fun_mul ((((hasDerivAt_const _ Hd).fun_div ((hasDerivAt_id' _).const_mul Rg) (by positivity)).exp.const_mul (a ^ 2)).fun_pow 3)).log (by positivity)
  rw [hder.deriv]
  field_simp
  ring

end TransportOfTungstenAsWbrBetween
